import Mathlib

/-!
# Step decay under a rough polishing pad: load sharing and the inverse decay rate

A pad polishes a patterned film whose up areas stand a step height h above its down areas. The pad's asperities deform independently, and their heights are exponentially distributed with mean s. In the theorems, x = h/s is the dimensionless step height and r is the pattern density, the area fraction of the up areas.

Contact pressure falls exponentially with separation, so the down areas carry exp(−x) times the pressure on the up areas. At nominal pressure p, load balance gives the pressures p/D on the up areas and p·exp(−x)/D on the down areas, where D = r + (1 − r)·exp(−x). By Preston's law each level recedes at a speed proportional to its pressure. With K the removal rate of an unpatterned film and t the time, this gives −K·dt/dh = D/(1 − exp(−x)). The theorems are algebraic identities for these expressions.
-/

open Real

namespace StepDecayUnderARoughPolishing

/-- For positive x and r and nonzero D = r + (1 − r)·exp(−x), the relative pressures 1/D on the up areas and exp(−x)/D on the down areas, weighted by the area fractions r and 1 − r, add up to 1. -/
theorem area_weighted_relative_pressures_sum_to_one (x r : ℝ) (hx : 0 < x) (hr : 0 < r) (hne : r + (1 - r) * exp (-x) ≠ 0) :
    r / (r + (1 - r) * exp (-x)) + (1 - r) * exp (-x) / (r + (1 - r) * exp (-x)) = 1 := by
  field_simp

/-- For positive x and r and nonzero denominators, the expression (r + (1 − r)·exp(−x))/(1 − exp(−x)) for the scaled inverse decay rate −K·dt/dh equals the pattern density r plus the term 1/(exp(x) − 1), which depends only on the dimensionless step height. -/
theorem inverse_decay_rate_splits_into_density_and_step_terms (x r : ℝ) (hx : 0 < x) (hr : 0 < r) (hne : 1 - exp (-x) ≠ 0) (hne1 : exp x - 1 ≠ 0) :
    (r + (1 - r) * exp (-x)) / (1 - exp (-x)) = r + 1 / (exp x - 1) := by
  simp only [Real.exp_add, Real.exp_sub, Real.exp_neg]
  field_simp
  ring

end StepDecayUnderARoughPolishing
